# A sum over independent channels mixed by a rotation commutes with it exactly when the mixing matrix is unitary

A separable pseudopotential acts on an electron through a few channel vectors, and rotating the atom may mix these vectors among themselves. An invariant channel space alone does not guarantee an invariant potential. For linearly independent channels the exact condition relates the mixing to the couplings between channels, and for a plain sum over channels it says that the mixing matrix is unitary.

```lean
import Mathlib

open Matrix
open scoped ComplexOrder

namespace SeparablePseudopotential

noncomputable section

variable {n m : Type*} [Fintype n] [DecidableEq n] [Fintype m] [DecidableEq m]

/-- The matrix whose columns are the channel vectors. -/
def channelMatrix (b : m → n → ℂ) : Matrix n m ℂ := Matrix.of fun x i => b i x

/-- The separable pseudopotential `∑ E i j |b i⟩⟨b j|` with coupling matrix `E`. -/
def separable (b : m → n → ℂ) (E : Matrix m m ℂ) : Matrix n n ℂ :=
  ∑ i, ∑ j, E i j • vecMulVec (b i) (star (b j))

/-- The channel sum `∑ |b i⟩⟨b i|`. -/
def channelSum (b : m → n → ℂ) : Matrix n n ℂ :=
  ∑ i, vecMulVec (b i) (star (b i))

/-- The overlap matrix `⟨b i|b j⟩` of the channel vectors. -/
def overlap (b : m → n → ℂ) : Matrix m m ℂ :=
  Matrix.of fun i j => star (b i) ⬝ᵥ b j

/-- The operator `U` maps each channel vector to a combination of channel vectors,
with coefficients in the columns of `D`. -/
def Transforms (U : Matrix n n ℂ) (b : m → n → ℂ) (D : Matrix m m ℂ) : Prop :=
  ∀ j, U *ᵥ b j = ∑ i, D i j • b i

omit [Fintype n] [DecidableEq n] [DecidableEq m] in
/-- The separable pseudopotential factorises through the channel space. -/
theorem separable_eq (b : m → n → ℂ) (E : Matrix m m ℂ) :
    separable b E = channelMatrix b * E * (channelMatrix b)ᴴ := by
  ext x y
  simp only [separable, Matrix.sum_apply, Matrix.smul_apply, vecMulVec_apply,
    Matrix.mul_apply, conjTranspose_apply, channelMatrix, Matrix.of_apply,
    Pi.star_apply, smul_eq_mul, Finset.sum_mul]
  rw [Finset.sum_comm]
  exact Finset.sum_congr rfl fun j _ => Finset.sum_congr rfl fun i _ => by ring

omit [DecidableEq n] [Fintype m] [DecidableEq m] in
private theorem overlap_eq (b : m → n → ℂ) :
    overlap b = (channelMatrix b)ᴴ * channelMatrix b := by
  ext i j
  simp only [overlap, channelMatrix, Matrix.mul_apply, conjTranspose_apply,
    Matrix.of_apply, dotProduct, Pi.star_apply]

omit [DecidableEq n] [DecidableEq m] in
private theorem mul_channelMatrix {U : Matrix n n ℂ} {b : m → n → ℂ}
    {D : Matrix m m ℂ} (h : Transforms U b D) :
    U * channelMatrix b = channelMatrix b * D := by
  ext x j
  have hx := congrFun (h j) x
  simp only [mulVec, dotProduct, Finset.sum_apply, Pi.smul_apply, smul_eq_mul] at hx
  simp only [Matrix.mul_apply, channelMatrix, Matrix.of_apply]
  rw [hx]
  exact Finset.sum_congr rfl fun i _ => mul_comm _ _

omit [DecidableEq n] in
/-- Linearly independent channel vectors have an invertible overlap matrix. -/
theorem overlap_isUnit {b : m → n → ℂ} (hb : LinearIndependent ℂ b) :
    IsUnit (overlap b) := by
  rw [← Matrix.mulVec_injective_iff_isUnit]
  intro v w hvw
  have h0 : overlap b *ᵥ (v - w) = 0 := by
    rw [Matrix.mulVec_sub]
    exact sub_eq_zero.mpr hvw
  -- a null vector of the overlap is a vanishing combination of channels
  rw [overlap_eq, Matrix.conjTranspose_mul_self_mulVec_eq_zero] at h0
  have h1 : ∑ i, (v - w) i • b i = 0 := by
    ext x
    have hx := congrFun h0 x
    simp only [mulVec, dotProduct, channelMatrix, Matrix.of_apply] at hx
    simp only [Finset.sum_apply, Pi.smul_apply, smul_eq_mul]
    rw [← hx]
    exact Finset.sum_congr rfl fun i _ => mul_comm _ _
  ext i
  exact sub_eq_zero.mp (Fintype.linearIndependent_iff.mp hb (v - w) h1 i)

omit [DecidableEq n] in
/-- For linearly independent channels the pseudopotential determines its couplings. -/
theorem separable_injective {b : m → n → ℂ} (hb : LinearIndependent ℂ b) :
    Function.Injective (separable b) := by
  intro E F h
  have key : ∀ G : Matrix m m ℂ, overlap b * G * overlap b
      = (channelMatrix b)ᴴ * separable b G * channelMatrix b := by
    intro G
    rw [separable_eq, overlap_eq]
    simp only [Matrix.mul_assoc]
  have hS := overlap_isUnit hb
  have h2 : overlap b * E * overlap b = overlap b * F * overlap b := by
    rw [key, key, h]
  exact hS.mul_left_cancel (hS.mul_right_cancel h2)

omit [DecidableEq n] [DecidableEq m] in
/-- If `U` mixes the channels through `D`, then `U V U†`, with `V` the separable pseudopotential of
coupling matrix `E`, is the one of coupling matrix `D E D†`. -/
theorem conj_separable {U : Matrix n n ℂ} {b : m → n → ℂ} {D : Matrix m m ℂ}
    (h : Transforms U b D) (E : Matrix m m ℂ) :
    U * separable b E * Uᴴ = separable b (D * E * Dᴴ) := by
  rw [separable_eq, separable_eq]
  calc U * (channelMatrix b * E * (channelMatrix b)ᴴ) * Uᴴ
      = (U * channelMatrix b) * E * (U * channelMatrix b)ᴴ := by
        simp only [conjTranspose_mul, Matrix.mul_assoc]
    _ = channelMatrix b * (D * E * Dᴴ) * (channelMatrix b)ᴴ := by
        rw [mul_channelMatrix h]
        simp only [conjTranspose_mul, Matrix.mul_assoc]

/-- A separable pseudopotential with linearly independent channels commutes with the
unitary `U` exactly when its coupling matrix satisfies `D E D† = E`. -/
theorem separable_commute_iff {U : Matrix n n ℂ} {b : m → n → ℂ} {D : Matrix m m ℂ}
    (hU : U ∈ unitaryGroup n ℂ) (hb : LinearIndependent ℂ b)
    (h : Transforms U b D) (E : Matrix m m ℂ) :
    U * separable b E = separable b E * U ↔ D * E * Dᴴ = E := by
  have h1 : U * Uᴴ = 1 := mem_unitaryGroup_iff.mp hU
  have h2 : Uᴴ * U = 1 := mem_unitaryGroup_iff'.mp hU
  constructor
  · intro hc
    apply separable_injective hb
    rw [← conj_separable h, hc, Matrix.mul_assoc, h1, Matrix.mul_one]
  · intro hE
    have hc := conj_separable h E
    rw [hE] at hc
    calc U * separable b E = U * separable b E * Uᴴ * U := by
          rw [Matrix.mul_assoc (U * separable b E), h2, Matrix.mul_one]
      _ = separable b E * U := by rw [hc]

/-- The channel sum `∑ |b i⟩⟨b i|` over linearly independent channels commutes with the
unitary `U` exactly when the channel representation matrix `D` is unitary. -/
theorem channelSum_commute_iff {U : Matrix n n ℂ} {b : m → n → ℂ} {D : Matrix m m ℂ}
    (hU : U ∈ unitaryGroup n ℂ) (hb : LinearIndependent ℂ b) (h : Transforms U b D) :
    U * channelSum b = channelSum b * U ↔ D ∈ unitaryGroup m ℂ := by
  have hs : channelSum b = separable b 1 := by
    simp [channelSum, separable, Matrix.one_apply, ite_smul]
  rw [hs, separable_commute_iff hU hb h, Matrix.mul_one, mem_unitaryGroup_iff,
    star_eq_conjTranspose]

omit [DecidableEq m] in
/-- If a unitary `U` mixes the channels through `D`, then `D` preserves their overlap matrix `S`:
`D† S D = S`. -/
theorem overlap_invariant {U : Matrix n n ℂ} {b : m → n → ℂ} {D : Matrix m m ℂ}
    (hU : U ∈ unitaryGroup n ℂ) (h : Transforms U b D) :
    Dᴴ * overlap b * D = overlap b := by
  have h2 : Uᴴ * U = 1 := mem_unitaryGroup_iff'.mp hU
  rw [overlap_eq]
  calc Dᴴ * ((channelMatrix b)ᴴ * channelMatrix b) * D
      = (channelMatrix b * D)ᴴ * (channelMatrix b * D) := by
        simp only [conjTranspose_mul, Matrix.mul_assoc]
    _ = (channelMatrix b)ᴴ * ((Uᴴ * U) * channelMatrix b) := by
        rw [← mul_channelMatrix h]
        simp only [conjTranspose_mul, Matrix.mul_assoc]
    _ = (channelMatrix b)ᴴ * channelMatrix b := by rw [h2, Matrix.one_mul]

/-- If a unitary `U` mixes orthonormal channels through `D`, then `D` is unitary. -/
theorem unitary_of_orthonormal {U : Matrix n n ℂ} {b : m → n → ℂ} {D : Matrix m m ℂ}
    (hU : U ∈ unitaryGroup n ℂ) (h : Transforms U b D) (ho : overlap b = 1) :
    D ∈ unitaryGroup m ℂ := by
  have hD := overlap_invariant hU h
  rw [ho, Matrix.mul_one] at hD
  exact mem_unitaryGroup_iff'.mpr hD

/-- For linearly independent channels that a unitary `U` maps to combinations of themselves, the
separable operator with the inverse overlap matrix as coupling is idempotent and commutes with `U`.
-/
theorem corrected_projector {U : Matrix n n ℂ} {b : m → n → ℂ} {D : Matrix m m ℂ}
    (hU : U ∈ unitaryGroup n ℂ) (hb : LinearIndependent ℂ b) (h : Transforms U b D) :
    separable b (overlap b)⁻¹ * separable b (overlap b)⁻¹ = separable b (overlap b)⁻¹ ∧
    U * separable b (overlap b)⁻¹ = separable b (overlap b)⁻¹ * U := by
  have hdet := (Matrix.isUnit_iff_isUnit_det _).mp (overlap_isUnit hb)
  have hl := Matrix.nonsing_inv_mul (overlap b) hdet
  have hr := Matrix.mul_nonsing_inv (overlap b) hdet
  constructor
  · rw [separable_eq]
    calc _ = channelMatrix b * ((overlap b)⁻¹ * ((channelMatrix b)ᴴ * channelMatrix b)
          * (overlap b)⁻¹) * (channelMatrix b)ᴴ := by simp only [Matrix.mul_assoc]
      _ = _ := by rw [← overlap_eq, hl, Matrix.one_mul]
  · rw [separable_commute_iff hU hb h]
    -- the left inverse of `D` supplied by the overlap is also a right inverse
    have h1 : ((overlap b)⁻¹ * Dᴴ * overlap b) * D = 1 := by
      rw [← hl]
      conv_rhs => rw [← overlap_invariant hU h]
      simp only [Matrix.mul_assoc, overlap_invariant hU h]
    have h2 := mul_eq_one_comm.mp h1
    calc D * (overlap b)⁻¹ * Dᴴ
        = D * ((overlap b)⁻¹ * Dᴴ * overlap b) * (overlap b)⁻¹ := by
          simp only [Matrix.mul_assoc, hr, Matrix.mul_one]
      _ = (overlap b)⁻¹ := by rw [h2, Matrix.one_mul]

/-- For the reflection `diag(1, -1)` and the independent channels `(1, 0)` and `(1, 1)`,
the channels transform among themselves but the channel sum does not commute with it. -/
theorem oblique_channels_witness :
    (!![1, 0; 0, -1] : Matrix (Fin 2) (Fin 2) ℂ) ∈ unitaryGroup (Fin 2) ℂ ∧
    LinearIndependent ℂ (![![1, 0], ![1, 1]] : Fin 2 → Fin 2 → ℂ) ∧
    Transforms !![1, 0; 0, -1] (![![1, 0], ![1, 1]] : Fin 2 → Fin 2 → ℂ)
      !![1, 2; 0, -1] ∧
    !![1, 0; 0, -1] * channelSum (![![1, 0], ![1, 1]] : Fin 2 → Fin 2 → ℂ)
      ≠ channelSum ![![1, 0], ![1, 1]] * !![1, 0; 0, -1] := by
  refine ⟨?_, ?_, ?_, ?_⟩
  · rw [mem_unitaryGroup_iff]
    ext i j
    fin_cases i <;> fin_cases j <;>
      simp [Matrix.mul_apply, Fin.sum_univ_two, Matrix.star_apply]
  · rw [Fintype.linearIndependent_iff]
    intro g hg
    have h0 := congrFun hg 0
    have h1 := congrFun hg 1
    simp [Fin.sum_univ_two] at h0 h1
    intro i
    fin_cases i
    · simpa [h1] using h0
    · simpa using h1
  · intro j
    ext x
    fin_cases j <;> fin_cases x <;>
      norm_num [Matrix.mulVec, dotProduct, Fin.sum_univ_two]
  · intro h
    have h01 := congrFun (congrFun h 0) 1
    -- entries of the channel sum as plain sums of products
    have entry : ∀ (c : Fin 2 → Fin 2 → ℂ) (x y : Fin 2),
        channelSum c x y = ∑ i, c i x * star (c i y) := by
      intro c x y
      simp only [channelSum, Matrix.sum_apply, vecMulVec_apply, Pi.star_apply]
    simp only [Matrix.mul_apply, entry, Fin.sum_univ_two] at h01
    norm_num at h01

end

end SeparablePseudopotential
```

```lean
#print axioms SeparablePseudopotential.channelSum_commute_iff
#print axioms SeparablePseudopotential.unitary_of_orthonormal
#print axioms SeparablePseudopotential.corrected_projector
```

```
'SeparablePseudopotential.channelSum_commute_iff' depends on axioms: [propext, Classical.choice, Quot.sound]
'SeparablePseudopotential.unitary_of_orthonormal' depends on axioms: [propext, Classical.choice, Quot.sound]
'SeparablePseudopotential.corrected_projector' depends on axioms: [propext, Classical.choice, Quot.sound]
```

## The condition on the couplings

Let $b_j\in\mathbb C^n$ be the $m$ channel vectors, let $E$ be an $m\times m$ matrix of couplings, and write

$$V_E=\sum_{i,j}E_{ij}\,|b_i\rangle\langle b_j| .$$

Let $U$ be unitary with $Ub_j=\sum_i D_{ij}b_i$. For linearly independent channels, `separable_commute_iff` states that

$$UV_E=V_EU\iff DED^\dagger=E .$$

Setting $E=1$ gives `channelSum_commute_iff`: the sum $\sum_i|b_i\rangle\langle b_i|$ commutes with $U$ exactly when $D$ is unitary. This sum is an orthogonal projector only if the independent channels are orthonormal.

In Lean, `b : m → n → ℂ` is the family of channels, with `m` labelling channels and `n` labelling components in an orthonormal basis. `separable b E` is $V_E$, `channelSum b` is the case $E=1$, and `overlap b` is the matrix $S_{ij}=\langle b_i|b_j\rangle$, conjugate-linear in its first argument. `Transforms U b D` is the mixing relation, with the coefficients of $Ub_j$ in column $j$ of $D$.

That relation is a hypothesis: it says that the rotation maps each chosen channel to a combination of the chosen channels, as happens for a full angular-momentum shell centred on the rotation axis. The theorem treats one unitary at a time, and invariance under a group follows once the condition holds for a set of elements that generates it. $E$ need not be Hermitian. For electronic-structure codes, the result gives a symmetry test on the small coupling matrix of a separable nonlocal potential with independent channels, provided that the rotation preserves both the span of the finite orthonormal basis and the channel space.

## From the full space to the channel space

Let $B$ be the matrix with columns $b_j$ (`channelMatrix`). Reading off components gives

$$V_E=BEB^\dagger,\qquad S=B^\dagger B,\qquad UB=BD,$$

which are `separable_eq`, `overlap_eq` and `mul_channelMatrix`.

The overlap is invertible. If $Sv=0$, then $0=v^\dagger Sv=\lVert Bv\rVert^2$, so $\sum_i v_ib_i=0$ and independence forces $v=0$. In `overlap_isUnit` this is applied to the difference of two vectors with the same image under $S$.

The potential therefore determines its couplings. Since

$$B^\dagger V_EB=SES,$$

equality $V_E=V_F$ gives $SES=SFS$, and cancelling $S$ on both sides gives $E=F$. This is `separable_injective`.

Conjugation by $U$ acts only on the couplings (`conj_separable`):

$$UV_EU^\dagger=(BD)E(BD)^\dagger=V_{DED^\dagger}.$$

If $UV_E=V_EU$, multiplying on the right by $U^\dagger$ gives $V_{DED^\dagger}=V_E$, hence $DED^\dagger=E$. Conversely, $DED^\dagger=E$ gives $UV_EU^\dagger=V_E$, and multiplying on the right by $U$ restores the commutation relation. The two branches of the Lean proof are these two directions. For $E=1$ the condition reads $DD^\dagger=1$, which for a square matrix is unitarity.

## Correcting for overlap

Unitarity of $U$ also constrains $D$ (`overlap_invariant`):

$$D^\dagger SD=B^\dagger U^\dagger UB=S.$$

For orthonormal channels $S=1$, so $D$ is automatically unitary (`unitary_of_orthonormal`).

For general independent channels, `corrected_projector` takes $E=S^{-1}$. Then

$$V_{S^{-1}}^2=BS^{-1}SS^{-1}B^\dagger=V_{S^{-1}}.$$

Moreover, $(S^{-1}D^\dagger S)D=1$. A left inverse of a square matrix is also a right inverse, which is the step `mul_eq_one_comm`, so $DS^{-1}D^\dagger S=1$. Multiplying on the right by $S^{-1}$ gives $DS^{-1}D^\dagger=S^{-1}$, and the operator commutes with $U$.

## Two oblique channels

Take $U=\mathrm{diag}(1,-1)$, $b_0=(1,0)$ and $b_1=(1,1)$. Then $Ub_0=b_0$ and $Ub_1=(1,-1)=2b_0-b_1$, so

$$D=\begin{pmatrix}1&2\\0&-1\end{pmatrix},\qquad
DD^\dagger=\begin{pmatrix}5&-2\\-2&1\end{pmatrix}\neq1.$$

The channel sum is

$$V_1=\begin{pmatrix}2&1\\1&1\end{pmatrix},$$

and the $(0,1)$ entries of $UV_1$ and $V_1U$ are $1$ and $-1$. `oblique_channels_witness` compares exactly these entries. With the overlap correction,

$$S=\begin{pmatrix}1&1\\1&2\end{pmatrix},\qquad
S^{-1}=\begin{pmatrix}2&-1\\-1&1\end{pmatrix},$$

and $BS^{-1}B^\dagger$ is the identity, which commutes with $U$.
